import Mathlib

/-!
# Oxygen pressure limits for an oxide on silicon

An oxide MOₓ lies on silicon and exchanges oxygen with a large reservoir at fixed total pressure. The silicide MSi_z and silica SiO₂ can form; interface energies are neglected. The solids hold nM moles of M in total, b moles of MSi_z and d moles of SiO₂. Standard Gibbs energies of formation per mole are go (MOₓ), gs (MSi_z) and gq (SiO₂). At temperature t and oxygen pressure p, lam = rg·t·ln(p/p°) is the oxygen potential per mole of O₂, with gas constant rg. Ω is the Gibbs energy of solids and reservoir together. Silicide formation is in balance at p_low, silica formation at p_high. The standard enthalpy and entropy of MOₓ + (z + x/2) Si = MSi_z + (x/2) SiO₂ are dh and ds. Silicon is pure, except where its activity s appears (large solid solution).
-/

open Real

namespace OxygenPressureLimitsForAnOxide

/-- On pure silicon at fixed oxygen potential, Ω changes by gs − go + x·lam/2 per mole of silicide formed from the oxide. -/
theorem omega_change_per_mole_silicide (x b d nM lam go gs gq : ℝ) (hx : 0 < x) (hb : 0 < b) (hd : 0 < d) (hnM : 0 < nM) :
    deriv (fun b ↦ (nM - b) * (go - x * lam / 2) + b * gs + d * (gq - lam)) b = gs - go + x * lam / 2 := by
  have hder : HasDerivAt (fun b ↦ (nM - b) * (go - x * lam / 2) + b * gs + d * (gq - lam)) _ b :=
    ((((hasDerivAt_id' _).const_sub nM).mul_const (go - x * lam / 2)).fun_add ((hasDerivAt_id' _).mul_const gs)).add_const (d * (gq - lam))
  rw [hder.deriv]
  ring

/-- For pure silicon at fixed oxygen potential, Ω changes by gq − lam per mole of silica formed. -/
theorem omega_change_per_mole_silica (x b d nM lam go gs gq : ℝ) (hx : 0 < x) (hb : 0 < b) (hd : 0 < d) (hnM : 0 < nM) :
    deriv (fun d ↦ (nM - b) * (go - x * lam / 2) + b * gs + d * (gq - lam)) d = gq - lam := by
  have hder : HasDerivAt (fun d ↦ (nM - b) * (go - x * lam / 2) + b * gs + d * (gq - lam)) _ d :=
    ((hasDerivAt_id' _).mul_const (gq - lam)).const_add ((nM - b) * (go - x * lam / 2) + b * gs)
  rw [hder.deriv]
  ring

/-- On pure silicon, the change of Ω per mole of silicide plus x/2 times the change per mole of silica equals gs + (x/2)·gq − go. The oxygen potential cancels in this sum. -/
theorem weighted_sum_of_omega_changes_eq_exchange_energy (x b d nM lam go gs gq : ℝ) (hx : 0 < x) (hb : 0 < b) (hd : 0 < d) (hnM : 0 < nM) :
    deriv (fun b ↦ (nM - b) * (go - x * lam / 2) + b * gs + d * (gq - lam)) b + x / 2 * deriv (fun d ↦ (nM - b) * (go - x * lam / 2) + b * gs + d * (gq - lam)) d = gs + x / 2 * gq - go := by
  have hder1 : HasDerivAt (fun b ↦ (nM - b) * (go - x * lam / 2) + b * gs + d * (gq - lam)) _ b :=
    ((((hasDerivAt_id' _).const_sub nM).mul_const (go - x * lam / 2)).fun_add ((hasDerivAt_id' _).mul_const gs)).add_const (d * (gq - lam))
  have hder2 : HasDerivAt (fun d ↦ (nM - b) * (go - x * lam / 2) + b * gs + d * (gq - lam)) _ d :=
    ((hasDerivAt_id' _).mul_const (gq - lam)).const_add ((nM - b) * (go - x * lam / 2) + b * gs)
  rw [hder1.deriv, hder2.deriv]
  ring

/-- For pure silicon and temperature-independent dh and ds, ln(p_high/p_low) = 2(dh − t·ds)/(x·rg·t) has the temperature derivative −2·dh/(x·rg·t²). -/
theorem temperature_derivative_of_log_pressure_ratio (x t rg dh ds : ℝ) (hx : 0 < x) (ht : 0 < t) (hrg : 0 < rg) :
    deriv (fun t ↦ 2 * (dh - t * ds) / (x * rg * t)) t = (-2) * dh / (x * rg * t ^ 2) := by
  have hder : HasDerivAt (fun t ↦ 2 * (dh - t * ds) / (x * rg * t)) _ t :=
    ((((hasDerivAt_id' _).mul_const ds).const_sub dh).const_mul 2).fun_div ((hasDerivAt_id' _).const_mul (x * rg)) (by positivity)
  rw [hder.deriv]
  field_simp
  ring

/-- For silicon of activity s at fixed temperature, the derivative of ln(p_high/p_low) with respect to ln s is −(1 + 2z/x). -/
theorem log_pressure_ratio_slope_in_log_silicon_activity (x z t rg s go gs gq : ℝ) (hx : 0 < x) (hz : 0 < z) (ht : 0 < t) (hrg : 0 < rg)
    (hs : 0 < s) :
    s * deriv (fun s ↦ gq / (rg * t) - log s - 2 / x * ((go - gs) / (rg * t) + z * log s)) s = -(1 + 2 * z / x) := by
  have hder : HasDerivAt (fun s ↦ gq / (rg * t) - log s - 2 / x * ((go - gs) / (rg * t) + z * log s)) _ s :=
    (((hasDerivAt_id' _).log (by positivity)).const_sub (gq / (rg * t))).fun_sub (((((hasDerivAt_id' _).log (by positivity)).const_mul z).const_add ((go - gs) / (rg * t))).const_mul (2 / x))
  rw [hder.deriv]
  field_simp
  ring

end OxygenPressureLimitsForAnOxide
